import Mathlib

/-!
# Intrinsic coercive field of a uniaxial nitride ferroelectric

A uniaxial nitride ferroelectric film has uniform polarisation P in a field Ef, with stress-free energy density f = −aa·P²/2 + bb·P⁴/4 − Ef·P (aa, bb > 0). P relaxes down the slope of f without inertia or noise; stationary states obey Ef = −aa·P + bb·P³.

Pw = √(aa/bb) is the spontaneous polarisation, Uw = aa²/(4·bb) the zero-field barrier density, and Ew = 2·aa·Pw/(3√3) the intrinsic coercive field, at which the negative minimum disappears. Below Ew, the remaining barrier density is (16/√3)·Uw·sin³(th)·cos(th), where cos(3·th) = Ef/Ew and 0 ≤ th ≤ π/6.

In reduced variables p = P/Pw, z = Ef/(aa·Pw) and ec = Ew/(aa·Pw), p changes at the reduced rate z + p − p³.

Including a strain s, with stiffness Cs and coupling q, adds Cs·s²/2 − q·s·P² to the energy density and replaces bb by bb + 2q²/Cs.
-/

open Real

namespace IntrinsicCoerciveFieldOfAUniaxial

/-- The field that makes the polarisation P = −Pw/√3 stationary equals Ew = 2·aa·Pw/(3√3). -/
theorem stationary_field_at_jump_point_eq_coercive_field (aa bb Pw Ew : ℝ) (haa : 0 < aa) (hbb : 0 < bb) (ePw : Pw = √(aa / bb))
    (eEw : Ew = 2 * aa * Pw / (3 * √3)) :
    (-aa) * ((-Pw) / √3) + bb * ((-Pw) / √3) ^ 3 = Ew := by
  subst eEw ePw
  grind

/-- In terms of the zero-field barrier density and the spontaneous polarisation, the field that makes P = −Pw/√3 stationary is 8·Uw/(3√3·Pw). -/
theorem stationary_field_at_jump_point_in_terms_of_barrier (aa bb Pw Uw : ℝ) (haa : 0 < aa) (hbb : 0 < bb) (ePw : Pw = √(aa / bb))
    (eUw : Uw = aa ^ 2 / (4 * bb)) :
    (-aa) * ((-Pw) / √3) + bb * ((-Pw) / √3) ^ 3 = 8 * Uw / (3 * √3 * Pw) := by
  subst eUw ePw
  grind

/-- For th > 0, the angular factor sin³(th)·cos(th) of the remaining barrier has derivative sin²(th)·(3cos²(th) − sin²(th)) with respect to th. -/
theorem deriv_of_barrier_angular_factor (th : ℝ) (hth : 0 < th) :
    deriv (fun th ↦ (sin th) ^ 3 * cos th) th = (sin th) ^ 2 * (3 * (cos th) ^ 2 - (sin th) ^ 2) := by
  have hder : HasDerivAt (fun th ↦ (sin th) ^ 3 * cos th) _ th :=
    ((hasDerivAt_id' _).sin.fun_pow 3).fun_mul (hasDerivAt_id' _).cos
  rw [hder.deriv]
  ring

/-- With ec = 2/(3√3), the reduced relaxation rate z + p − p³ equals the excess field z − ec plus (p + 1/√3)²·(2/√3 − p). -/
theorem reduced_rate_eq_excess_field_plus_factored_cubic (p z ec : ℝ) (eec : ec = 2 / (3 * √3)) :
    z + p - p ^ 3 = z - ec + (p + 1 / √3) ^ 2 * (2 / √3 - p) := by
  subst eec
  grind

/-- For positive q and Cs, the stress, which is the derivative of the strain-coupled energy density with respect to s, equals Cs·(s − q·P²/Cs). -/
theorem stress_eq_stiffness_times_excess_strain (P Ef s aa bb q Cs : ℝ) (haa : 0 < aa) (hbb : 0 < bb) (hq : 0 < q) (hCs : 0 < Cs) :
    deriv (fun s ↦ (-aa) * P ^ 2 / 2 + (bb + 2 * q ^ 2 / Cs) * P ^ 4 / 4 + Cs * s ^ 2 / 2 - q * s * P ^ 2 - Ef * P) s = Cs * (s - q * P ^ 2 / Cs) := by
  have hder : HasDerivAt (fun s ↦ (-aa) * P ^ 2 / 2 + (bb + 2 * q ^ 2 / Cs) * P ^ 4 / 4 + Cs * s ^ 2 / 2 - q * s * P ^ 2 - Ef * P) _ s :=
    ((((((hasDerivAt_id' _).fun_pow 2).const_mul Cs).div_const 2).const_add ((-aa) * P ^ 2 / 2 + (bb + 2 * q ^ 2 / Cs) * P ^ 4 / 4)).fun_sub (((hasDerivAt_id' _).const_mul q).mul_const (P ^ 2))).sub_const (Ef * P)
  rw [hder.deriv]
  field_simp
  ring

/-- For positive q and Cs, inserting the stress-free strain s = q·P²/Cs into the strain-coupled energy density, whose quartic term is (bb + 2q²/Cs)·P⁴/4, gives f = −aa·P²/2 + bb·P⁴/4 − Ef·P. -/
theorem energy_at_stress_free_strain_eq_quartic_model (P Ef aa bb q Cs f : ℝ) (haa : 0 < aa) (hbb : 0 < bb) (hq : 0 < q) (hCs : 0 < Cs)
    (ef : f = (-aa) * P ^ 2 / 2 + bb * P ^ 4 / 4 - Ef * P) :
    (-aa) * P ^ 2 / 2 + (bb + 2 * q ^ 2 / Cs) * P ^ 4 / 4 + Cs * (q * P ^ 2 / Cs) ^ 2 / 2 - q * (q * P ^ 2 / Cs) * P ^ 2 - Ef * P = f := by
  subst ef
  field_simp
  ring

/-- For positive q and Cs, the piezoelectric coefficient at P = Pw, taken as the P-derivative of the stress-free strain divided by the nonzero P-derivative of the stationary field, equals q·Pw/(aa·Cs). -/
theorem piezoelectric_coefficient_at_spontaneous_polarisation (aa bb q Cs Pw : ℝ) (haa : 0 < aa) (hbb : 0 < bb) (hq : 0 < q) (hCs : 0 < Cs)
    (hne : deriv (fun P ↦ (-aa) * P + bb * P ^ 3) Pw ≠ 0) (ePw : Pw = √(aa / bb)) :
    deriv (fun P ↦ q * P ^ 2 / Cs) Pw / deriv (fun P ↦ (-aa) * P + bb * P ^ 3) Pw = q * Pw / (aa * Cs) := by
  subst ePw
  have hder1 : HasDerivAt (fun P ↦ q * P ^ 2 / Cs) _ (√(aa / bb)) :=
    (((hasDerivAt_id' _).fun_pow 2).const_mul q).div_const Cs
  have hder2 : HasDerivAt (fun P ↦ (-aa) * P + bb * P ^ 3) _ (√(aa / bb)) :=
    ((hasDerivAt_id' _).const_mul (-aa)).fun_add (((hasDerivAt_id' _).fun_pow 3).const_mul bb)
  rw [hder1.deriv, hder2.deriv]
  grind

/-- In terms of bb and the spontaneous polarisation, the coercive field is Ew = 2·bb·Pw³/(3√3). -/
theorem coercive_field_in_terms_of_polarisation_cubed (aa bb Pw Ew : ℝ) (haa : 0 < aa) (hbb : 0 < bb) (ePw : Pw = √(aa / bb))
    (eEw : Ew = 2 * aa * Pw / (3 * √3)) :
    Ew = 2 * bb * Pw ^ 3 / (3 * √3) := by
  subst eEw ePw
  grind

end IntrinsicCoerciveFieldOfAUniaxial
